import Mathlib

/-!
# Charging steps of a hysteretic insulator–metal relaxation oscillator

A constant supply vs feeds, through a load resistance rl, a capacitor C in parallel with a switch; v is their common voltage. The switch has constant resistance rj in each state (Rᵢ when insulating). It turns metallic instantly when v rises to vh and insulating when v falls to Vₗ < vh. Within one state, Kirchhoff's current law gives tau·dv/dt = vj − v, with target voltage vj = vs·rj/(rl + rj) and time constant tau = C·rl·rj/(rl + rj); t is the time since the phase began at voltage va. The firing threshold of the supply is Vₒₙ = vh·(1 + rl/Rᵢ), the overdrive is e = vs/Vₒₙ − 1, and the relative hysteresis is dl = (vh − Vₗ)/vh. During oscillation, the insulating phase lasts ln(1 + dl/e) times its time constant. All variables in the theorems are positive.
-/

open Real

namespace ChargingStepsOfAHystereticInsulator

/-- The load current minus the switch current, multiplied by the parallel resistance of load and switch, equals the target voltage vs·rj/(rl + rj) minus the capacitor voltage v. -/
theorem net_current_times_parallel_resistance_eq_target_sub_voltage (vs rl rj v : ℝ) (hvs : 0 < vs) (hrl : 0 < rl) (hrj : 0 < rj) (hv : 0 < v) :
    ((vs - v) / rl - v / rj) * rl * rj / (rl + rj) = vs * rj / (rl + rj) - v := by
  field_simp
  ring

/-- The voltage v(t) = vj + (va − vj)·exp(−t/tau) satisfies the circuit equation tau·dv/dt = vj − v at every time t > 0. -/
theorem exponential_relaxation_satisfies_circuit_equation (va vj t tau : ℝ) (hva : 0 < va) (hvj : 0 < vj) (ht : 0 < t) (htau : 0 < tau) :
    tau * deriv (fun t ↦ vj + (va - vj) * exp ((-t) / tau)) t = vj - (vj + (va - vj) * exp ((-t) / tau)) := by
  have hder : HasDerivAt (fun t ↦ vj + (va - vj) * exp ((-t) / tau)) _ t :=
    (((hasDerivAt_id' _).fun_neg.div_const tau).exp.const_mul (va - vj)).const_add vj
  rw [hder.deriv]
  field_simp
  ring

/-- The exponentially relaxing voltage is the weighted mean of the starting voltage va and the target vj, with weights exp(−t/tau) and 1 − exp(−t/tau). -/
theorem relaxing_voltage_eq_weighted_mean_of_start_and_target (va vj t tau : ℝ) (hva : 0 < va) (hvj : 0 < vj) (ht : 0 < t) (htau : 0 < tau) :
    vj + (va - vj) * exp ((-t) / tau) = va * exp ((-t) / tau) + vj * (1 - exp ((-t) / tau)) := by
  ring

/-- The target voltage minus the switching threshold vh equals the supply minus vh·(1 + rl/rj), all divided by 1 + rl/rj. For the insulating state, vh·(1 + rl/rj) is the firing threshold Vₒₙ. -/
theorem target_sub_threshold_eq_scaled_supply_excess (vs rl rj vh : ℝ) (hvs : 0 < vs) (hrl : 0 < rl) (hrj : 0 < rj) (hvh : 0 < vh) :
    vs * rj / (rl + rj) - vh = (vs - vh * (1 + rl / rj)) / (1 + rl / rj) := by
  field_simp
  ring

/-- The derivative with respect to the overdrive e of ln(1 + dl/e), the duration of the insulating phase in units of its time constant, multiplied by 1 + e, equals −dl·(1 + e)/(e·(dl + e)). -/
theorem insulating_phase_sensitivity_to_overdrive (e dl : ℝ) (he : 0 < e) (hdl : 0 < dl) :
    (1 + e) * deriv (fun e ↦ log (1 + dl / e)) e = (-dl) * (1 + e) / (e * (dl + e)) := by
  have hder : HasDerivAt (fun e ↦ log (1 + dl / e)) _ e :=
    (((hasDerivAt_const _ dl).fun_div (hasDerivAt_id' _) (by positivity)).const_add 1).log (by positivity)
  rw [hder.deriv]
  field_simp
  ring

end ChargingStepsOfAHystereticInsulator
